import Mathlib

/-!
# Random alloys: average single-site scattering and the Fermi level in a rigid band

A random alloy contains an atomic fraction x of solute. In the first theorem each site has one orbital, with level 0 on host atoms and dl on solute atoms, and the hopping is the same throughout. Sg is the self-energy of the effective medium and Fg its site-diagonal Green function, both taken as real and positive. In the second theorem the temperature is zero and the band keeps its shape on alloying. Energies are measured in the frame that moves with the band, from the point where the density of states vanishes. The density of states at energy E is assumed to be c·E, per atom and for both spins. Each solute atom contributes dZ more band electrons than the host atom it replaces. E0 is the Fermi energy of the host and Etest that of the alloy.
-/

open Real

namespace RandomAlloysAverageSingleSiteScattering

/-- The average of the host and solute single-site scattering matrices, weighted by concentration, equals a single fraction with numerator x·dl − Sg + Sg·(dl − Sg)·Fg. -/
theorem average_single_site_scattering_as_one_fraction (x dl Fg Sg : ℝ) (hx : 0 < x) (hdl : 0 < dl) (hFg : 0 < Fg) (hSg : 0 < Sg)
    (hne : 1 - (dl - Sg) * Fg ≠ 0) (hne1 : (1 + Sg * Fg) * (1 - (dl - Sg) * Fg) ≠ 0) :
    (1 - x) * (-Sg) / (1 + Sg * Fg) + x * (dl - Sg) / (1 - (dl - Sg) * Fg) = (x * dl - Sg + Sg * (dl - Sg) * Fg) / ((1 + Sg * Fg) * (1 - (dl - Sg) * Fg)) := by
  grind

/-- For a density of states proportional to energy, the derivative of the Fermi energy √(E0² + 2·x·dZ/c) with respect to the solute fraction x is dZ/(c·Etest). This is the number of extra electrons per solute atom divided by the density of states at the alloy's Fermi level. -/
theorem fermi_energy_slope_for_linear_density_of_states (x c E0 dZ Etest : ℝ) (hx : 0 < x) (hc : 0 < c) (hE0 : 0 < E0) (hdZ : 0 < dZ)
    (eEtest : Etest = √(E0 ^ 2 + 2 * x * dZ / c)) :
    deriv (fun x ↦ √(E0 ^ 2 + 2 * x * dZ / c)) x = dZ / (c * Etest) := by
  subst eEtest
  have hder : HasDerivAt (fun x ↦ √(E0 ^ 2 + 2 * x * dZ / c)) _ x :=
    (((((hasDerivAt_id' _).const_mul 2).mul_const dZ).div_const c).const_add (E0 ^ 2)).sqrt (by positivity)
  rw [hder.deriv]
  ring

end RandomAlloysAverageSingleSiteScattering
